import Mathlib

/-!
# Line strengths of two mixed states in Sn¹³⁺

In a model of Sn¹³⁺, two orthonormal upper states of equal total angular momentum, state 1 from 4p⁵4d² and state 2 from 4p⁶4f, are mixed by a real coupling V. Both have dipole transitions to one lower level from 4p⁶4d, whose energy is zero. E1 and E2 are the energies of the unmixed states, Em is their mean, and d1 and d2 are their real reduced dipole amplitudes to the lower level. Mixing gives a lower state with energy Lm and line strength Sm, and an upper state with energy Lp and line strength Sp. W = √((E1 − E2)² + 4V²) is the distance between the two mixed energies. For E1 ≠ E2, Vx = (E1 − E2)·d1·d2/(d1² − d2²) is the value of V at which one mixed state is dark, meaning that its line strength to the lower level is zero; the other state is then called bright.
-/

open Real

namespace LineStrengthsOfTwoMixedStates

/-- The line strengths of the two mixed states, each multiplied by the energy of its state, add up to E1·d1² + E2·d2² + 2·V·d1·d2. -/
theorem energy_weighted_line_strength_sum (E1 E2 V d1 d2 Em W Lm Lp Sm Sp : ℝ) (hne : W ≠ 0) (eEm : Em = (E1 + E2) / 2)
    (eW : W = √((E1 - E2) ^ 2 + 4 * V ^ 2)) (eLm : Lm = Em - W / 2) (eLp : Lp = Em + W / 2)
    (eSm : Sm = (d1 ^ 2 + d2 ^ 2 - ((E1 - E2) * (d1 ^ 2 - d2 ^ 2) + 4 * V * d1 * d2) / W) / 2)
    (eSp : Sp = (d1 ^ 2 + d2 ^ 2 + ((E1 - E2) * (d1 ^ 2 - d2 ^ 2) + 4 * V * d1 * d2) / W) / 2) :
    Lp * Sp + Lm * Sm = E1 * d1 ^ 2 + E2 * d2 ^ 2 + 2 * V * d1 * d2 := by
  subst eSp eSm eLp eLm eW eEm
  field_simp
  ring

/-- The product of the two mixed states' line strengths is the square of V·(d1² − d2²) − (E1 − E2)·d1·d2, divided by W². -/
theorem product_of_mixed_line_strengths (E1 E2 V d1 d2 W Sm Sp : ℝ) (hne : W ≠ 0) (hne1 : W ^ 2 ≠ 0)
    (eW : W = √((E1 - E2) ^ 2 + 4 * V ^ 2))
    (eSm : Sm = (d1 ^ 2 + d2 ^ 2 - ((E1 - E2) * (d1 ^ 2 - d2 ^ 2) + 4 * V * d1 * d2) / W) / 2)
    (eSp : Sp = (d1 ^ 2 + d2 ^ 2 + ((E1 - E2) * (d1 ^ 2 - d2 ^ 2) + 4 * V * d1 * d2) / W) / 2) :
    Sp * Sm = (V * (d1 ^ 2 - d2 ^ 2) - (E1 - E2) * d1 * d2) ^ 2 / W ^ 2 := by
  subst eSp eSm eW
  grind

/-- At the coupling Vx, the bright state's energy E1 + Vx·d2/d1 minus the dark state's energy E2 − Vx·d2/d1 equals Vx·(d1² + d2²)/(d1·d2). -/
theorem bright_dark_energy_difference (E1 E2 d1 d2 Vx : ℝ) (hne : d1 ^ 2 - d2 ^ 2 ≠ 0) (hne1 : d1 ≠ 0) (hne2 : d1 * d2 ≠ 0)
    (eVx : Vx = (E1 - E2) * d1 * d2 / (d1 ^ 2 - d2 ^ 2)) :
    E1 + Vx * d2 / d1 - (E2 - Vx * d2 / d1) = Vx * (d1 ^ 2 + d2 ^ 2) / (d1 * d2) := by
  subst eVx
  grind

end LineStrengthsOfTwoMixedStates
